# A Givens rotation with a miscalibrated angle has operator-norm error 2|sin((θ − φ)/2)|

If the error of a rotation by θ, where φ was intended, is taken to be its angle error |θ − φ|, a gate that is off by a full turn is charged 2π, although it is exactly the intended gate. Adding such charges along a circuit also misses the cancellation between an over-rotation and an equal under-rotation. Both faults disappear for rotations on one fixed pair of coordinates, where the error has a closed form.

In quantum algorithms for chemistry, Givens rotations change the orbital basis; the errors below are those of real rotations as operators on the finite-dimensional one-particle space, not of many-electron states. An overall sign counts as an error: for a unit vector x, the vectors x and −x are at distance 2, although they describe the same one-electron state.

## The rotation and its norm

The coordinates are labelled by a finite type `ι`; for ℝⁿ, take `Fin n`. Two distinct labels p and q exist only if n ≥ 2.

```lean
import Mathlib

open Finset

namespace GivensAngleError

noncomputable section

variable {ι : Type*} [Fintype ι] [DecidableEq ι]
```

Write G(θ) for the rotation by θ, in radians, in the plane of p and q. On a vector x it acts as

(G(θ)x)_p = cos θ x_p − sin θ x_q
(G(θ)x)_q = sin θ x_p + cos θ x_q

and it leaves every other coordinate alone. The full angle θ appears in the matrix. If the matrix of a gate contains the cosine and sine of half its parameter instead, that parameter must be halved before the formulas below are used.

In Lean, `givens p q θ` is a continuous linear map on `EuclideanSpace ℝ ι`. Its norm is therefore the operator norm for Euclidean length: the largest error on a unit vector, when applied to a difference of two rotations.

```lean
/-- For `p ≠ q`, the Givens rotation by the angle `θ` in the plane of the coordinates `p` and `q`;
all other coordinates are left alone. -/
def givens (p q : ι) (θ : ℝ) : EuclideanSpace ℝ ι →L[ℝ] EuclideanSpace ℝ ι :=
  LinearMap.toContinuousLinearMap
    { toFun := fun x => WithLp.toLp 2 (fun i =>
        if i = p then Real.cos θ * x p - Real.sin θ * x q
        else if i = q then Real.sin θ * x p + Real.cos θ * x q
        else x i)
      map_add' := by
        intro x y
        refine PiLp.ext fun i => ?_
        simp only [PiLp.add_apply]
        split_ifs <;> ring
      map_smul' := by
        intro c x
        refine PiLp.ext fun i => ?_
        simp only [PiLp.smul_apply, smul_eq_mul, RingHom.id_apply]
        split_ifs <;> ring }
```

The coordinate formula can be read back from the definition.

```lean
/-- The coordinates of the vector `givens p q θ x`. -/
theorem givens_apply (p q : ι) (θ : ℝ) (x : EuclideanSpace ℝ ι) (i : ι) :
    givens p q θ x i =
      if i = p then Real.cos θ * x p - Real.sin θ * x q
      else if i = q then Real.sin θ * x p + Real.cos θ * x q
      else x i := rfl
```

A circuit applies N such rotations in turn, numbered k = 0, …, N − 1, each with its own pair and angle. The product is composition, so later gates stand on the left, and the empty circuit is the identity.

```lean
/-- The circuit that applies `N` Givens rotations in turn, the `k`-th one on the pair `p k`, `q k`
(meant to be distinct) with the angle `θ k`. -/
def circuit (p q : ℕ → ι) (θ : ℕ → ℝ) : ℕ → (EuclideanSpace ℝ ι →L[ℝ] EuclideanSpace ℝ ι)
  | 0 => 1
  | k + 1 => givens (p k) (q k) (θ k) * circuit p q θ k
```

## The error of one gate

Two points on the unit circle at angles θ and φ are separated by a chord of length 2|sin((θ − φ)/2)|. The half-angle formula and the subtraction formula for the cosine give

(2 sin((θ − φ)/2))² = 2 − 2 cos(θ − φ) = 2 − 2(cos θ cos φ + sin θ sin φ).

The `linear_combination` line combines these same identities.

```lean
/-- The squared chord of the unit circle between two angles, written with their
sines and cosines. -/
lemma chord_sq (θ φ : ℝ) : (2 * Real.sin ((θ - φ) / 2)) ^ 2 =
    2 - 2 * (Real.cos θ * Real.cos φ + Real.sin θ * Real.sin φ) := by
  have hc := Real.cos_sub θ φ
  have hd := Real.cos_two_mul ((θ - φ) / 2)
  rw [show 2 * ((θ - φ) / 2) = θ - φ by ring] at hd
  linear_combination 4 * Real.sin_sq_add_cos_sq ((θ - φ) / 2) + 2 * hd - 2 * hc
```

Now set a = cos θ − cos φ and b = sin θ − sin φ. The error vector G(θ)x − G(φ)x has p-coordinate a x_p − b x_q and q-coordinate b x_p + a x_q, and zeros elsewhere. The cross terms cancel in the sum of squares:

‖G(θ)x − G(φ)x‖² = (a² + b²)(x_p² + x_q²).

Expanding a² + b² and using sin² + cos² = 1 for each angle gives the squared chord. In the proof, `Fintype.sum_eq_add` reduces the sum over all coordinates to the two that contribute.

```lean
/-- The squared error on a vector `x` is the squared chord between the two angles times
the weight of `x` in the rotation plane. -/
theorem norm_sq_givens_sub {p q : ι} (h : p ≠ q) (θ φ : ℝ) (x : EuclideanSpace ℝ ι) :
    ‖givens p q θ x - givens p q φ x‖ ^ 2 =
      (2 * Real.sin ((θ - φ) / 2)) ^ 2 * (x p ^ 2 + x q ^ 2) := by
  -- only the coordinates `p` and `q` contribute
  rw [EuclideanSpace.norm_sq_eq, Fintype.sum_eq_add p q h]
  · rw [chord_sq]
    simp only [PiLp.sub_apply, givens_apply, Real.norm_eq_abs, sq_abs, eq_self, if_true,
      h.symm, if_false]
    linear_combination (x p ^ 2 + x q ^ 2) *
      (Real.sin_sq_add_cos_sq θ + Real.sin_sq_add_cos_sq φ)
  · intro i hi
    simp [givens_apply, hi.1, hi.2]
```

Since x_p² + x_q² ≤ ‖x‖², the error on x is at most 2|sin((θ − φ)/2)| ‖x‖. For the unit vector along p the weight in the plane is 1, so the bound is attained. Hence

‖G(θ) − G(φ)‖ = 2|sin((θ − φ)/2)|.

The theorem assumes only p ≠ q; the angles are arbitrary real numbers. Its two halves are the upper bound, through `opNorm_le_bound`, and the lower bound, through `le_opNorm` at that unit vector.

```lean
/-- **Angle-error sensitivity.** The operator-norm distance between two Givens rotations on
the same pair of coordinates is `2 |sin ((θ - φ) / 2)|`. -/
theorem norm_givens_sub {p q : ι} (h : p ≠ q) (θ φ : ℝ) :
    ‖givens p q θ - givens p q φ‖ = 2 * |Real.sin ((θ - φ) / 2)| := by
  apply le_antisymm
  · -- upper bound: the weight in the plane is at most the full squared length
    refine ContinuousLinearMap.opNorm_le_bound _ (by positivity) fun x => ?_
    change ‖givens p q θ x - givens p q φ x‖ ≤ _
    have hx : x p ^ 2 + x q ^ 2 ≤ ‖x‖ ^ 2 := by
      calc x p ^ 2 + x q ^ 2 = ∑ i ∈ ({p, q} : Finset ι), x i ^ 2 :=
            (Finset.sum_pair (f := fun i : ι => (x i ^ 2 : ℝ)) h).symm
        _ ≤ ∑ i, x i ^ 2 := Finset.sum_le_sum_of_subset_of_nonneg
            (Finset.subset_univ _) (fun i _ _ => sq_nonneg _)
        _ = ‖x‖ ^ 2 := by simp [EuclideanSpace.norm_sq_eq]
    refine (sq_le_sq₀ (norm_nonneg _) (by positivity)).1 ?_
    rw [norm_sq_givens_sub h, show (2 * |Real.sin ((θ - φ) / 2)| * ‖x‖) ^ 2 =
      (2 * Real.sin ((θ - φ) / 2)) ^ 2 * ‖x‖ ^ 2 by rw [mul_pow, mul_pow, sq_abs, mul_pow]]
    exact mul_le_mul_of_nonneg_left hx (sq_nonneg _)
  · -- lower bound: the unit vector along `p` attains the value
    have hs := norm_sq_givens_sub h θ φ (EuclideanSpace.single p (1 : ℝ))
    have hb := (givens p q θ - givens p q φ).le_opNorm (EuclideanSpace.single p (1 : ℝ))
    have hn : ‖EuclideanSpace.single p (1 : ℝ)‖ = 1 := by simp
    have hp : (EuclideanSpace.single p (1 : ℝ)) p = 1 := by simp
    have hq : (EuclideanSpace.single p (1 : ℝ)) q = 0 := by simp [h.symm]
    rw [hp, hq] at hs
    rw [hn, mul_one] at hb
    refine le_trans ?_ hb
    change _ ≤ ‖givens p q θ (EuclideanSpace.single p (1 : ℝ)) -
      givens p q φ (EuclideanSpace.single p (1 : ℝ))‖
    refine (sq_le_sq₀ (by positivity) (norm_nonneg _)).1 ?_
    rw [hs, mul_pow, sq_abs]
    exact le_of_eq (by ring)
```

A different model would represent the rotations as matrices and measure their difference in the Frobenius norm. The value would then be 2√2 |sin((θ − φ)/2)|, which is √2 times the operator norm, and so exceeds the worst error on a unit vector unless the two rotations coincide.

The linear estimate follows from cos t ≥ 1 − t²/2 with t = θ − φ:

(2 sin(t/2))² = 2 − 2 cos t ≤ t².

Taking square roots gives an error of at most |θ − φ|.

```lean
/-- The error of a Givens rotation is at most the error of its angle in radians. -/
theorem norm_givens_sub_le {p q : ι} (h : p ≠ q) (θ φ : ℝ) :
    ‖givens p q θ - givens p q φ‖ ≤ |θ - φ| := by
  rw [norm_givens_sub h]
  refine (sq_le_sq₀ (by positivity) (abs_nonneg _)).1 ?_
  have h1 := chord_sq θ φ
  have h2 := Real.one_sub_sq_div_two_le_cos (x := θ - φ)
  rw [Real.cos_sub] at h2
  rw [mul_pow, sq_abs, sq_abs, ← mul_pow]
  linarith
```

## Errors along a circuit

To pass from one gate to many, we need rotations not to amplify earlier errors. Squaring and adding the two rotated coordinates gives

(cos θ x_p − sin θ x_q)² + (sin θ x_p + cos θ x_q)² = x_p² + x_q²,

so the length of x is preserved.

```lean
/-- A Givens rotation preserves the length of every vector. -/
theorem norm_givens_apply {p q : ι} (h : p ≠ q) (θ : ℝ) (x : EuclideanSpace ℝ ι) :
    ‖givens p q θ x‖ = ‖x‖ := by
  refine (sq_eq_sq₀ (norm_nonneg _) (norm_nonneg _)).1 (sub_eq_zero.1 ?_)
  rw [EuclideanSpace.norm_sq_eq, EuclideanSpace.norm_sq_eq, ← Finset.sum_sub_distrib,
    Fintype.sum_eq_add p q h]
  · simp only [givens_apply, Real.norm_eq_abs, sq_abs, eq_self, if_true, h.symm, if_false]
    linear_combination (x p ^ 2 + x q ^ 2) * Real.sin_sq_add_cos_sq θ
  · intro i hi
    simp [givens_apply, hi.1, hi.2]
```

Each gate therefore has operator norm at most 1.

```lean
lemma norm_givens_le {p q : ι} (h : p ≠ q) (θ : ℝ) : ‖givens p q θ‖ ≤ 1 :=
  ContinuousLinearMap.opNorm_le_bound _ zero_le_one fun x => by
    rw [norm_givens_apply h, one_mul]
```

By induction, so does a circuit, because the norm of a product is at most the product of the norms.

```lean
lemma norm_circuit_le {p q : ℕ → ι} (h : ∀ k, p k ≠ q k) (θ : ℕ → ℝ) (N : ℕ) :
    ‖circuit p q θ N‖ ≤ 1 := by
  induction N with
  | zero => exact ContinuousLinearMap.norm_id_le
  | succ k ih =>
    exact (norm_mul_le _ _).trans (mul_le_one₀ (norm_givens_le (h k) _) (norm_nonneg _) ih)
```

Let U_k and V_k be the circuits made of the first k gates, with angles θ_j and φ_j respectively and the same pairs. Write G_k for the rotation on the k-th pair. Then

U_{k+1} − V_{k+1} = G_k(θ_k)(U_k − V_k) + (G_k(θ_k) − G_k(φ_k))V_k.

The first term is no larger than the error already present, and the second is no larger than the error of the new gate. Induction gives

‖U_N − V_N‖ ≤ Σ_{k<N} 2|sin((θ_k − φ_k)/2)|.

The identity is `hsplit` in the proof. The pairs may differ from gate to gate, provided that each consists of distinct coordinates. Only the angles are allowed to be wrong: noise and errors of other kinds are not modelled.

```lean
/-- The error of a circuit of Givens rotations is at most the sum of the errors of its
gates. -/
theorem norm_circuit_sub_le {p q : ℕ → ι} (h : ∀ k, p k ≠ q k) (θ φ : ℕ → ℝ) (N : ℕ) :
    ‖circuit p q θ N - circuit p q φ N‖ ≤
      ∑ k ∈ range N, 2 * |Real.sin ((θ k - φ k) / 2)| := by
  induction N with
  | zero => simp [circuit]
  | succ k ih =>
    -- exchange one gate at a time
    have hsplit : circuit p q θ (k + 1) - circuit p q φ (k + 1) =
        givens (p k) (q k) (θ k) * (circuit p q θ k - circuit p q φ k) +
        (givens (p k) (q k) (θ k) - givens (p k) (q k) (φ k)) * circuit p q φ k := by
      simp only [circuit, mul_sub, sub_mul]
      abel
    rw [hsplit, sum_range_succ, ← norm_givens_sub (h k)]
    refine (norm_add_le _ _).trans (add_le_add ?_ ?_)
    · exact ((norm_mul_le _ _).trans
        (mul_le_of_le_one_left (norm_nonneg _) (norm_givens_le (h k) _))).trans ih
    · exact (norm_mul_le _ _).trans
        (mul_le_of_le_one_right (norm_nonneg _) (norm_circuit_le h φ k))
```

## Repeated rotations on one pair

When all gates act on the same pair, the sum of absolute errors can be replaced by an exact value. The addition formulas for sine and cosine give

G(θ)G(φ) = G(θ + φ).

Lean checks this coordinate by coordinate.

```lean
/-- Successive Givens rotations on one pair of coordinates add their angles. -/
theorem givens_mul {p q : ι} (h : p ≠ q) (θ φ : ℝ) :
    givens p q θ * givens p q φ = givens p q (θ + φ) := by
  refine ContinuousLinearMap.ext fun x => PiLp.ext fun i => ?_
  change givens p q θ (givens p q φ x) i = _
  simp only [givens_apply, eq_self, if_true, h.symm, if_false, Real.cos_add, Real.sin_add]
  split_ifs <;> ring
```

Starting from G(0) = 1, induction turns the whole circuit into a single rotation by the total angle.

```lean
lemma circuit_same_pair {p q : ι} (h : p ≠ q) (θ : ℕ → ℝ) (N : ℕ) :
    circuit (fun _ => p) (fun _ => q) θ N = givens p q (∑ k ∈ range N, θ k) := by
  induction N with
  | zero =>
    refine ContinuousLinearMap.ext fun x => PiLp.ext fun i => ?_
    rw [givens_apply]
    change x i = _
    split_ifs <;> simp_all
  | succ k ih => rw [circuit, ih, givens_mul h, sum_range_succ, add_comm]
```

The single-gate formula, applied to the two total angles, now yields

‖U_N − V_N‖ = 2|sin(½ Σ_{k<N} (θ_k − φ_k))|.

The signed errors add before the sine is taken. If every gate is off by the same ε, the circuit error is 2|sin(Nε/2)|; if two gates are off by ε and −ε, their errors cancel.

```lean
/-- When all rotations act on one pair of coordinates, the error of the circuit is fixed by
the sum of the signed angle errors. -/
theorem norm_circuit_sub_same_pair {p q : ι} (h : p ≠ q) (θ φ : ℕ → ℝ) (N : ℕ) :
    ‖circuit (fun _ => p) (fun _ => q) θ N - circuit (fun _ => p) (fun _ => q) φ N‖ =
      2 * |Real.sin ((∑ k ∈ range N, (θ k - φ k)) / 2)| := by
  rw [circuit_same_pair h, circuit_same_pair h, norm_givens_sub h, Finset.sum_sub_distrib]

end

end GivensAngleError
```

```lean
#print axioms GivensAngleError.norm_givens_sub
#print axioms GivensAngleError.norm_givens_sub_le
#print axioms GivensAngleError.norm_circuit_sub_le
#print axioms GivensAngleError.norm_circuit_sub_same_pair
```

```
'GivensAngleError.norm_givens_sub' depends on axioms: [propext, Classical.choice, Quot.sound]
'GivensAngleError.norm_givens_sub_le' depends on axioms: [propext, Classical.choice, Quot.sound]
'GivensAngleError.norm_circuit_sub_le' depends on axioms: [propext, Classical.choice, Quot.sound]
'GivensAngleError.norm_circuit_sub_same_pair' depends on axioms: [propext, Classical.choice, Quot.sound]
```
